import Mathlib

/-!
# Fractional charge and energy error of restricted Hartree–Fock in a stretched polar bond

Two singlet electrons occupy two orthonormal orbitals, on halogen A and metal B, without hopping. The orbital energies are sa, sb, the on-site repulsions ua, ub. The ion pairs A⁻B⁺, A⁺B⁻ have energies d1, d2 > 0 relative to the neutral atoms, the exact ground state. Attraction lowers each by v = kk/rr, with separation rr and kk = e²/(4πε₀). Wherever v or kk appears, d1 and d2 mean the infinite-separation values ua+sa−sb and ub+sb−sa. For d1 < d2, the ionic–covalent crossing distance is kk/d1.

Restricted Hartree–Fock (RHF) puts both electrons in one orbital with weight x on A, giving energy x²·d1 + (1−x)²·d2. At the minimising weight xs = d2/(d1+d2), the transferred charge (electrons gained by A) is qs = (d2−d1)/(d1+d2) and the energy error (RHF minus exact) is Ws = d1·d2/(d1+d2). The step dl is a rise of sb.
-/

open Real

namespace FractionalChargeAndEnergyErrorOf

/-- At infinite separation, adding the neutral-atom energy sa + sb to the RHF energy gives the total energy 2x·sa + 2(1 − x)·sb + x²·ua + (1 − x)²·ub. -/
theorem rhf_total_energy_at_infinite_separation (x sa sb ua ub : ℝ) (hx : 0 < x) (hua : 0 < ua) (hub : 0 < ub) :
    x ^ 2 * (ua + sa - sb) + (1 - x) ^ 2 * (ub + sb - sa) + sa + sb = 2 * x * sa + 2 * (1 - x) * sb + x ^ 2 * ua + (1 - x) ^ 2 * ub := by
  ring

/-- The RHF energy x²·d1 + (1 − x)²·d2 equals (d1 + d2)·(x − d2/(d1 + d2))² plus the constant d1·d2/(d1 + d2). -/
theorem rhf_energy_completed_square (x d1 d2 : ℝ) (hx : 0 < x) (hd1 : 0 < d1) (hd2 : 0 < d2) :
    x ^ 2 * d1 + (1 - x) ^ 2 * d2 = (d1 + d2) * (x - d2 / (d1 + d2)) ^ 2 + d1 * d2 / (d1 + d2) := by
  field_simp
  ring

/-- At fixed d2, the derivative of the RHF transferred charge with respect to the energy d1 of A⁻B⁺ is −2·xs/(d1 + d2). -/
theorem rhf_charge_deriv_halogen_anion_pair_energy (d1 d2 xs : ℝ) (hd1 : 0 < d1) (hd2 : 0 < d2) (exs : xs = d2 / (d1 + d2)) :
    deriv (fun d1 ↦ (d2 - d1) / (d1 + d2)) d1 = (-2) * xs / (d1 + d2) := by
  subst exs
  have hder : HasDerivAt (fun d1 ↦ (d2 - d1) / (d1 + d2)) _ d1 :=
    ((hasDerivAt_id' _).const_sub d2).fun_div ((hasDerivAt_id' _).add_const d2) (by positivity)
  rw [hder.deriv]
  field_simp
  ring

/-- At fixed d1, the derivative of the RHF transferred charge with respect to the energy d2 of A⁺B⁻ is 2(1 − xs)/(d1 + d2). -/
theorem rhf_charge_deriv_metal_anion_pair_energy (d1 d2 xs : ℝ) (hd1 : 0 < d1) (hd2 : 0 < d2) (exs : xs = d2 / (d1 + d2)) :
    deriv (fun d2 ↦ (d2 - d1) / (d1 + d2)) d2 = 2 * (1 - xs) / (d1 + d2) := by
  subst exs
  have hder : HasDerivAt (fun d2 ↦ (d2 - d1) / (d1 + d2)) _ d2 :=
    ((hasDerivAt_id' _).sub_const d1).fun_div ((hasDerivAt_id' _).const_add d1) (by positivity)
  rw [hder.deriv]
  field_simp
  ring

/-- At fixed d2, the derivative of the RHF energy error with respect to the energy d1 of A⁻B⁺ is xs², the weight of that ion pair in the RHF state. -/
theorem energy_error_deriv_halogen_anion_pair_energy (d1 d2 xs : ℝ) (hd1 : 0 < d1) (hd2 : 0 < d2) (exs : xs = d2 / (d1 + d2)) :
    deriv (fun d1 ↦ d1 * d2 / (d1 + d2)) d1 = xs ^ 2 := by
  subst exs
  have hder : HasDerivAt (fun d1 ↦ d1 * d2 / (d1 + d2)) _ d1 :=
    ((hasDerivAt_id' _).mul_const d2).fun_div ((hasDerivAt_id' _).add_const d2) (by positivity)
  rw [hder.deriv]
  field_simp
  ring

/-- At fixed d1, the derivative of the RHF energy error with respect to the energy d2 of A⁺B⁻ is (1 − xs)², the weight of that ion pair in the RHF state. -/
theorem energy_error_deriv_metal_anion_pair_energy (d1 d2 xs : ℝ) (hd1 : 0 < d1) (hd2 : 0 < d2) (exs : xs = d2 / (d1 + d2)) :
    deriv (fun d2 ↦ d1 * d2 / (d1 + d2)) d2 = (1 - xs) ^ 2 := by
  subst exs
  have hder : HasDerivAt (fun d2 ↦ d1 * d2 / (d1 + d2)) _ d2 :=
    ((hasDerivAt_id' _).const_mul d1).fun_div ((hasDerivAt_id' _).const_add d1) (by positivity)
  rw [hder.deriv]
  field_simp
  ring

/-- The derivative of the crossing distance kk/d1 with respect to d1, the energy of A⁻B⁺ at infinite separation, is minus that distance divided by d1. -/
theorem crossing_distance_deriv_ion_pair_energy (d1 kk : ℝ) (hd1 : 0 < d1) (hkk : 0 < kk) :
    deriv (fun d1 ↦ kk / d1) d1 = (-(kk / d1)) / d1 := by
  have hder : HasDerivAt (fun d1 ↦ kk / d1) _ d1 :=
    (hasDerivAt_const _ kk).fun_div (hasDerivAt_id' _) (by positivity)
  rw [hder.deriv]
  ring

/-- Raising the metal level by dl, which lowers d1 and raises d2 by dl, changes the energy-error expression d1·d2/(d1 + d2) by exactly −qs·dl − dl²/(d1 + d2). -/
theorem energy_error_change_on_raising_metal_level (d1 d2 dl Ws qs : ℝ) (hd1 : 0 < d1) (hd2 : 0 < d2) (hdl : 0 < dl)
    (eWs : Ws = d1 * d2 / (d1 + d2)) (eqs : qs = (d2 - d1) / (d1 + d2)) :
    (d1 - dl) * (d2 + dl) / (d1 + d2) - Ws = (-qs) * dl - dl ^ 2 / (d1 + d2) := by
  subst eqs eWs
  ring

/-- When both ion-pair energies are lowered by an attraction v, the derivative of the RHF transferred charge with respect to v at v = 0 is 2·qs/(d1 + d2). -/
theorem rhf_charge_deriv_attraction_at_zero (d1 d2 qs : ℝ) (hd1 : 0 < d1) (hd2 : 0 < d2) (hne : d1 + d2 - 2 * 0 ≠ 0)
    (eqs : qs = (d2 - d1) / (d1 + d2)) :
    deriv (fun v ↦ (d2 - d1) / (d1 + d2 - 2 * v)) 0 = 2 * qs / (d1 + d2) := by
  subst eqs
  have hder : HasDerivAt (fun v ↦ (d2 - d1) / (d1 + d2 - 2 * v)) _ 0 :=
    (hasDerivAt_const _ (d2 - d1)).fun_div (((hasDerivAt_id' _).const_mul 2).const_sub (d1 + d2)) (by positivity)
  rw [hder.deriv]
  grind

/-- When both ion-pair energies are lowered by an attraction v, the derivative of the RHF energy error with respect to v at v = 0 is −(1 + qs²)/2. -/
theorem energy_error_deriv_attraction_at_zero (d1 d2 qs : ℝ) (hd1 : 0 < d1) (hd2 : 0 < d2) (hne : d1 + d2 - 2 * 0 ≠ 0)
    (eqs : qs = (d2 - d1) / (d1 + d2)) :
    deriv (fun v ↦ (d1 - v) * (d2 - v) / (d1 + d2 - 2 * v)) 0 = (-(1 + qs ^ 2)) / 2 := by
  subst eqs
  have hder : HasDerivAt (fun v ↦ (d1 - v) * (d2 - v) / (d1 + d2 - 2 * v)) _ 0 :=
    (((hasDerivAt_id' _).const_sub d1).fun_mul ((hasDerivAt_id' _).const_sub d2)).fun_div (((hasDerivAt_id' _).const_mul 2).const_sub (d1 + d2)) (by positivity)
  rw [hder.deriv]
  grind

/-- With ion-pair energies d1 − kk/rr and d2 − kk/rr of nonzero sum, the derivative of the energy-error expression with respect to the separation rr is (1 + q²)·kk/(2·rr²). Here q = (d2 − d1)/(d1 + d2 − 2·kk/rr) is the expression for the RHF charge at that separation. -/
theorem energy_error_deriv_separation (d1 d2 rr kk : ℝ) (hd1 : 0 < d1) (hd2 : 0 < d2) (hrr : 0 < rr) (hkk : 0 < kk)
    (hne : d1 + d2 - 2 * kk / rr ≠ 0) :
    deriv (fun rr ↦ (d1 - kk / rr) * (d2 - kk / rr) / (d1 + d2 - 2 * kk / rr)) rr = (1 + ((d2 - d1) / (d1 + d2 - 2 * kk / rr)) ^ 2) * kk / (2 * rr ^ 2) := by
  have hder : HasDerivAt (fun rr ↦ (d1 - kk / rr) * (d2 - kk / rr) / (d1 + d2 - 2 * kk / rr)) _ rr :=
    ((((hasDerivAt_const _ kk).fun_div (hasDerivAt_id' _) (by positivity)).const_sub d1).fun_mul (((hasDerivAt_const _ kk).fun_div (hasDerivAt_id' _) (by positivity)).const_sub d2)).fun_div (((hasDerivAt_const _ (2 * kk)).fun_div (hasDerivAt_id' _) (by positivity)).const_sub (d1 + d2)) hne
  rw [hder.deriv]
  grind

end FractionalChargeAndEnergyErrorOf
